import Mathlib

/-!
# Haldane pseudopotential ratios in the n = 1 Landau levels of a parabolic band and of graphene

Two electrons in a plane of zero thickness interact by Coulomb's law, projected onto one Landau level. The Haldane pseudopotential Vₘ is their energy at relative angular momentum m, a non-negative integer that the theorems treat as a real variable. The level has the form factor f = 1 − g·q²ℓ², where q is the in-plane wave number and ℓ the magnetic length. The coefficient g is 0 for the lowest level, 1/2 for the n = 1 level of a parabolic band and 1/4 for the n = 1 level of graphene (massless Dirac electrons). Evaluating the Coulomb integral gives the ratio of Vₘ to its lowest-level value Vₘ⁽⁰⁾:

Vₘ/Vₘ⁽⁰⁾ = 1 + g/[2(m − 1/2)] + 9g²/[16(m − 1/2)(m − 3/2)].

This expression is taken as given. The theorems prove the algebraic steps that simplify it.
-/

open Real

namespace HaldanePseudopotentialRatiosInTheN

/-- For g > 0 and m different from 1/2 and 3/2, the expression for Vₘ/Vₘ⁽⁰⁾ equals a single fraction with numerator m² − (2 − g/2)m + 3/4 − 3g/4 + 9g²/16 and denominator (m − 1/2)(m − 3/2). -/
theorem pseudopotential_ratio_over_common_denominator (g m : ℝ) (hg : 0 < g) (hne : 2 * (m - 1 / 2) ≠ 0)
    (hne1 : 16 * (m - 1 / 2) * (m - 3 / 2) ≠ 0) (hne2 : (m - 1 / 2) * (m - 3 / 2) ≠ 0) :
    1 + g / (2 * (m - 1 / 2)) + 9 * g ^ 2 / (16 * (m - 1 / 2) * (m - 3 / 2)) = (m ^ 2 - (2 - g / 2) * m + 3 / 4 - 3 * g / 4 + 9 * g ^ 2 / 16) / ((m - 1 / 2) * (m - 3 / 2)) := by
  grind

/-- At g = 1/2, the value for the parabolic n = 1 level, the numerator of the pseudopotential ratio equals (m − 3/8)(m − 11/8). -/
theorem parabolic_n1_numerator_factorises (m : ℝ) :
    m ^ 2 - (2 - 1 / 2 / 2) * m + 3 / 4 - 3 * (1 / 2) / 4 + 9 * (1 / 2) ^ 2 / 16 = (m - 3 / 8) * (m - 11 / 8) := by
  ring

/-- The quadratic m² − 7m/4 + 33/64, which is the numerator for the parabolic n = 1 level with its coefficients collected, factorises as (m − 3/8)(m − 11/8). -/
theorem parabolic_n1_collected_numerator_factorises (m : ℝ) :
    m ^ 2 - 7 * m / 4 + 33 / 64 = (m - 3 / 8) * (m - 11 / 8) := by
  ring

/-- At g = 1/4, the value for the graphene n = 1 level, the numerator of the pseudopotential ratio equals (m − 15/16)² − 9/32. -/
theorem graphene_n1_numerator_completed_square (m : ℝ) :
    m ^ 2 - (2 - 1 / 4 / 2) * m + 3 / 4 - 3 * (1 / 4) / 4 + 9 * (1 / 4) ^ 2 / 16 = (m - 15 / 16) ^ 2 - 9 / 32 := by
  ring

/-- The quadratic m² − 15m/8 + 153/256, which is the numerator for the graphene n = 1 level with its coefficients collected, equals (m − 15/16)² − 9/32. -/
theorem graphene_n1_collected_numerator_completed_square (m : ℝ) :
    m ^ 2 - 15 * m / 8 + 153 / 256 = (m - 15 / 16) ^ 2 - 9 / 32 := by
  ring

end HaldanePseudopotentialRatiosInTheN
